import Mathlib

/-!
# Bond breaking with a logistic spread of barriers: density and apparent activation energy

Bonds, all intact at time zero, break independently and irreversibly at constant temperature T with first-order rate n·exp(−en/kT). Here en is a bond's barrier, n the common attempt frequency and k the Boltzmann constant; bt = 1/kT. The barriers follow a logistic distribution with centre m and scale parameter w > 0, so the fraction with barriers below en is G(en) = 1/(1 + exp((m − en)/w)).

In the sharp-step approximation, exactly the bonds with barriers below kT·ln(n·t) count as broken at time t. The broken fraction then reaches a failure level f at a time t_f with ln t_f = bt·m − ln n + w·bt·ln q, where q = f/(1 − f). The quantities m, w, n and q are taken to be independent of temperature. In the theorems, log is the natural logarithm.
-/

open Real

namespace BondBreakingWithALogisticSpread

/-- The derivative of the cumulative fraction G with respect to the barrier en is the logistic density exp(−(en − m)/w) / (w·(1 + exp(−(en − m)/w))²). -/
theorem deriv_cumulative_barrier_fraction_eq_logistic_density (en m w : ℝ) (hw : 0 < w) :
    deriv (fun en ↦ 1 / (1 + exp ((m - en) / w))) en = exp ((-(en - m)) / w) / (w * (1 + exp ((-(en - m)) / w)) ^ 2) := by
  have hder : HasDerivAt (fun en ↦ 1 / (1 + exp ((m - en) / w))) _ en :=
    (hasDerivAt_const _ 1).fun_div ((((hasDerivAt_id' _).const_sub m).div_const w).exp.const_add 1) (by positivity)
  rw [hder.deriv]
  field_simp
  ring

/-- The sharp-step expression for ln t_f has derivative m + w·ln q with respect to bt = 1/kT, at fixed m, w, n and q. This slope is the apparent activation energy of the lifetime. -/
theorem arrhenius_slope_of_sharp_step_log_lifetime (m w n q bt : ℝ) (hw : 0 < w) (hn : 0 < n) (hq : 0 < q) (hbt : 0 < bt) :
    deriv (fun bt ↦ bt * m - log n + w * bt * log q) bt = m + w * log q := by
  have hder : HasDerivAt (fun bt ↦ bt * m - log n + w * bt * log q) _ bt :=
    (((hasDerivAt_id' _).mul_const m).sub_const (log n)).fun_add (((hasDerivAt_id' _).const_mul w).mul_const (log q))
  rw [hder.deriv]
  ring

end BondBreakingWithALogisticSpread
